import Mathlib

/-!
# Undercut ratio and temperature ceiling in trench etching

A trench is etched through a mask opening. Ions drive the floor down, while a spontaneous reaction moves the sidewall back under the mask.

In a model with one exposed wall cell and one exposed floor cell, the cells are removed independently at constant rates: ws for the wall cell (sideways) and wv for the floor cell (downwards). The next removal is then lateral with probability ws / (ws + wv).

The floor speed v does not depend on temperature. The sidewall speed is R₀ exp(−Eₐ/(kT)), with constant prefactor R₀, activation energy Eₐ, Boltzmann constant k and absolute surface temperature T. The ratio of undercut to depth must stay below a limit a > 0. With e1 = Eₐ/k and g = R₀/a, the temperature ceiling is e1 / log (g / v) when g > v.
-/

open Real

namespace UndercutRatioAndTemperatureCeilingIn

/-- The probability that the next removal is lateral, divided by the probability that it is not, equals the ratio of the wall removal rate to the floor removal rate. -/
theorem lateral_to_vertical_probability_ratio_eq_rate_ratio (ws wv : ℝ) (hws : 0 < ws) (hwv : 0 < wv) (hne : 1 - ws / (ws + wv) ≠ 0) :
    ws / (ws + wv) / (1 - ws / (ws + wv)) = ws / wv := by
  grind

/-- The floor speed times the derivative of the ceiling expression with respect to floor speed equals the square of that expression divided by Eₐ/k. -/
theorem floor_speed_mul_deriv_temperature_ceiling (e1 g v : ℝ) (he1 : 0 < e1) (hg : 0 < g) (hv : 0 < v) (hne : log (g / v) ≠ 0) :
    v * deriv (fun v ↦ e1 / log (g / v)) v = (e1 / log (g / v)) ^ 2 / e1 := by
  have hder : HasDerivAt (fun v ↦ e1 / log (g / v)) _ v :=
    (hasDerivAt_const _ e1).fun_div (((hasDerivAt_const _ g).fun_div (hasDerivAt_id' _) (by positivity)).log (by positivity)) hne
  rw [hder.deriv]
  field_simp
  ring

end UndercutRatioAndTemperatureCeilingIn
